import Mathlib

/-!
# Counting acceptors from the area of an unshifted Landau line

Noninteracting electrons in a GaAs quantum well meet identical repulsive zero-range scatterers (Be acceptors) of sheet density n in a perpendicular field B. In the lowest Landau level, states vanishing on every scatterer stay unshifted. Above the threshold field B₀ = nh/e they form a sharp line, whose measured area is taken to be S = C(B − B₀). Two readings then give the threshold estimate B₁ − S₁(B₂ − B₁)/(S₂ − S₁), and hence n.

In the theorems, p1 and p2 are the fields B₁ and B₂, s1 and s2 the line areas S₁ and S₂ at these fields, and p0 the threshold B₀. The slope C, which contains the unknown common gain, is g. A background added to both areas is b, and est is the threshold estimate without it. Fields, areas, g and b are positive, and the two areas differ.
-/

open Real

namespace CountingAcceptorsFromTheAreaOf

/-- If the line areas at fields p1 and p2 are g(p1 − p0) and g(p2 − p0) and differ, the two-reading estimate equals the threshold field p0, whatever the positive slope g. -/
theorem threshold_estimate_recovers_threshold_for_any_gain (p1 p2 g p0 : ℝ) (hp1 : 0 < p1) (hp2 : 0 < p2) (hg : 0 < g) (hp0 : 0 < p0)
    (hne : g * (p2 - p0) - g * (p1 - p0) ≠ 0) :
    p1 - g * (p1 - p0) * (p2 - p1) / (g * (p2 - p0) - g * (p1 - p0)) = p0 := by
  grind

/-- The derivative of the threshold estimate with respect to the first area s1, with s2 and both fields fixed, is −(p2 − p1)·s2/(s2 − s1)². -/
theorem threshold_estimate_deriv_first_area (p1 s1 p2 s2 : ℝ) (hp1 : 0 < p1) (hs1 : 0 < s1) (hp2 : 0 < p2) (hs2 : 0 < s2)
    (hne : s2 - s1 ≠ 0) (hne1 : (s2 - s1) ^ 2 ≠ 0) :
    deriv (fun s1 ↦ p1 - s1 * (p2 - p1) / (s2 - s1)) s1 = (-(p2 - p1)) * s2 / (s2 - s1) ^ 2 := by
  have hder : HasDerivAt (fun s1 ↦ p1 - s1 * (p2 - p1) / (s2 - s1)) _ s1 :=
    (((hasDerivAt_id' _).mul_const (p2 - p1)).fun_div ((hasDerivAt_id' _).const_sub s2) hne).const_sub p1
  rw [hder.deriv]
  ring

/-- The derivative of the threshold estimate with respect to the second area s2, with s1 and both fields fixed, is (p2 − p1)·s1/(s2 − s1)². -/
theorem threshold_estimate_deriv_second_area (p1 s1 p2 s2 : ℝ) (hp1 : 0 < p1) (hs1 : 0 < s1) (hp2 : 0 < p2) (hs2 : 0 < s2)
    (hne : s2 - s1 ≠ 0) (hne1 : (s2 - s1) ^ 2 ≠ 0) :
    deriv (fun s2 ↦ p1 - s1 * (p2 - p1) / (s2 - s1)) s2 = (p2 - p1) * s1 / (s2 - s1) ^ 2 := by
  have hder : HasDerivAt (fun s2 ↦ p1 - s1 * (p2 - p1) / (s2 - s1)) _ s2 :=
    ((hasDerivAt_const _ (s1 * (p2 - p1))).fun_div ((hasDerivAt_id' _).sub_const s1) hne).const_sub p1
  rw [hder.deriv]
  ring

/-- Adding the same background b to both line areas changes the threshold estimate by −b(p2 − p1)/(s2 − s1). -/
theorem threshold_estimate_shift_from_common_background (p1 s1 p2 s2 b est : ℝ) (hp1 : 0 < p1) (hs1 : 0 < s1) (hp2 : 0 < p2) (hs2 : 0 < s2)
    (hb : 0 < b) (hne : s2 - s1 ≠ 0) (hne1 : s2 + b - (s1 + b) ≠ 0)
    (eest : est = p1 - s1 * (p2 - p1) / (s2 - s1)) :
    p1 - (s1 + b) * (p2 - p1) / (s2 + b - (s1 + b)) - est = (-b) * (p2 - p1) / (s2 - s1) := by
  subst eest
  ring

end CountingAcceptorsFromTheAreaOf
